import Mathlib

/-!
# Hole diffusion into a uniform n⁺ emitter

In a p-i-n diode, holes from the plasma in the base enter a uniform, quasi-neutral n⁺ emitter. The state is steady and one-dimensional, and injection is low, so the holes move by diffusion to leading order. They recombine with a constant lifetime τ, and an ohmic contact holds their density at its equilibrium value.

The coordinate x runs from the plasma edge of the emitter, x = 0, to the contact, x = d, so d is the emitter thickness. Dh is the hole diffusion coefficient and ell = √(Dh·τ) the hole diffusion length. The excess hole density, divided by its value at x = 0, has the profile sinh((d − x)/ell)/sinh(d/ell).
-/

open Real

namespace HoleDiffusionIntoAUniformN

/-- The normalised profile of the excess hole density is zero at the ohmic contact, x = d. -/
theorem excess_hole_profile_vanishes_at_contact (ell d : ℝ) (hell : 0 < ell) (hd : 0 < d) :
    sinh ((d - d) / ell) / sinh (d / ell) = 0 := by
  norm_num

/-- For the normalised profile, the hole diffusion flux into the emitter at x = 0, which is −Dh times the slope of the profile there, equals Dh/(ell·tanh(d/ell)). -/
theorem diffusion_flux_of_hole_profile_at_plasma_edge (ell d Dh : ℝ) (hell : 0 < ell) (hd : 0 < d) (hDh : 0 < Dh) :
    (-Dh) * deriv (fun x ↦ sinh ((d - x) / ell) / sinh (d / ell)) 0 = Dh / (ell * tanh (d / ell)) := by
  have hder : HasDerivAt (fun x ↦ sinh ((d - x) / ell) / sinh (d / ell)) _ 0 :=
    (((hasDerivAt_id' _).const_sub d).div_const ell).sinh.div_const (sinh (d / ell))
  rw [hder.deriv]
  simp only [Real.sinh_eq, Real.cosh_eq, Real.tanh_eq_sinh_div_cosh]
  field_simp
  ring

end HoleDiffusionIntoAUniformN
